import Mathlib

/-!
# Interstitial supersaturation at an oxidising silicon interface

A growing oxide injects self-interstitials into silicon at the flux a·v, where v is the growth rate of the oxide thickness and a the number released per volume of oxide grown. At the interface their concentration is C, with equilibrium value C₀. In the steady state, injection balances net pairwise loss b(C² − C₀²) and leakage k(C − C₀) into the bulk: a·v = b(C² − C₀²) + k(C − C₀).

The symbols are g = a·v/(b·C₀²), the dimensionless injection rate; lam = k/(b·C₀), the dimensionless leakage coefficient; and sr = C/C₀, the supersaturation, given by the positive root of the balance, sr = −lam/2 + √((1 + lam/2)² + g).

An approximation based on small deviations from equilibrium replaces the leakage by k(C² − C₀²)/(2C₀). It gives the supersaturation √(1 + g/(1 + lam/2)).
-/

open Real

namespace InterstitialSupersaturationAtAnOxidisingSilicon

/-- For zero leakage, the formula for the supersaturation reduces to the square-root law √(1 + g). -/
theorem supersaturation_without_leakage (g : ℝ) (hg : 0 < g) :
    (-0) / 2 + √((1 + 0 / 2) ^ 2 + g) = √(1 + g) := by
  ring

/-- The supersaturation from the approximated leakage has the slope 1/(2 + lam) with respect to g at g = 0. -/
theorem approximate_supersaturation_slope_at_equilibrium (lam : ℝ) (hlam : 0 < lam) :
    deriv (fun g ↦ √(1 + g / (1 + lam / 2))) 0 = 1 / (2 + lam) := by
  have hder : HasDerivAt (fun g ↦ √(1 + g / (1 + lam / 2))) _ 0 :=
    (((hasDerivAt_id' _).div_const (1 + lam / 2)).const_add 1).sqrt (by positivity)
  rw [hder.deriv]
  grind

/-- At fixed lam, the logarithmic derivative of the supersaturation sr with respect to the logarithm of g is g/(sr(2sr + lam)). -/
theorem supersaturation_local_exponent (g lam sr : ℝ) (hg : 0 < g) (hlam : 0 < lam) (hne : sr ≠ 0)
    (hne1 : sr * (2 * sr + lam) ≠ 0) (esr : sr = (-lam) / 2 + √((1 + lam / 2) ^ 2 + g)) :
    g * deriv (fun g ↦ (-lam) / 2 + √((1 + lam / 2) ^ 2 + g)) g / sr = g / (sr * (2 * sr + lam)) := by
  subst esr
  have hder : HasDerivAt (fun g ↦ (-lam) / 2 + √((1 + lam / 2) ^ 2 + g)) _ g :=
    (((hasDerivAt_id' _).const_add ((1 + lam / 2) ^ 2)).sqrt (by positivity)).const_add ((-lam) / 2)
  rw [hder.deriv]
  field_simp
  ring

end InterstitialSupersaturationAtAnOxidisingSilicon
